import Mathlib

/-!
# Fluctuators with log-uniform switching rates: relaxation and the local exponent of the 1/f spectrum

A quantum-dot level couples linearly to independent two-state Markov fluctuators of equal variance. A fluctuator switches 0→1 at rate wp and 1→0 at rate wm; its switching rate is G = wp + wm. P0 is its probability of state 1 at time t = 0. The switching rates are drawn independently from a density proportional to 1/G between the lower cut-off G1 and the upper cut-off G2. Such a density arises if G = G0·exp(−λ), with common prefactor G0 and uniformly distributed λ = log(G0/G), where log is the natural logarithm.

Each fluctuator contributes a Lorentzian to the level's noise spectrum. At angular frequency w > 0, the spectrum averaged over rates is proportional to Φ/w, with Φ = arctan(G2/w) − arctan(G1/w). The theorems take this form as given. The local exponent β is minus the logarithmic derivative of this spectrum with respect to log w.
-/

open Real

namespace FluctuatorsWithLogUniformSwitchingRates

/-- For positive wp, wm and P0, the occupation probability P(t) = q + (P0 − q)·exp(−(wp + wm)·t), with q = wp/(wp + wm), satisfies the master equation dP/dt = wp·(1 − P) − wm·P at times t > 0. -/
theorem exponential_relaxation_solves_master_equation (t wp wm P0 : ℝ) (ht : 0 < t) (hwp : 0 < wp) (hwm : 0 < wm) (hP0 : 0 < P0) :
    deriv (fun t ↦ wp / (wp + wm) + (P0 - wp / (wp + wm)) * exp ((-(wp + wm)) * t)) t = wp * (1 - (wp / (wp + wm) + (P0 - wp / (wp + wm)) * exp ((-(wp + wm)) * t))) - wm * (wp / (wp + wm) + (P0 - wp / (wp + wm)) * exp ((-(wp + wm)) * t)) := by
  have hder : HasDerivAt (fun t ↦ wp / (wp + wm) + (P0 - wp / (wp + wm)) * exp ((-(wp + wm)) * t)) _ t :=
    (((hasDerivAt_id' _).const_mul (-(wp + wm))).exp.const_mul (P0 - wp / (wp + wm))).const_add (wp / (wp + wm))
  rw [hder.deriv]
  field_simp
  ring

/-- For positive G and G0, the exponent λ = log(G0/G) of the switching rate satisfies −dλ/dG = 1/G. -/
theorem jacobian_of_exponential_rate_is_inverse_rate (G G0 : ℝ) (hG : 0 < G) (hG0 : 0 < G0) :
    -deriv (fun G ↦ log (G0 / G)) G = 1 / G := by
  have hder : HasDerivAt (fun G ↦ log (G0 / G)) _ G :=
    ((hasDerivAt_const _ G0).fun_div (hasDerivAt_id' _) (by positivity)).log (by positivity)
  rw [hder.deriv]
  field_simp
  ring

/-- For positive w, G1 and G2 with Φ ≠ 0, the local exponent β = −w·(d(Φ/w)/dw)/(Φ/w) of the spectral shape Φ/w equals 1 + [w·G2/(G2² + w²) − w·G1/(G1² + w²)]/Φ. -/
theorem local_exponent_of_mean_spectrum (w G1 G2 : ℝ) (hw : 0 < w) (hG1 : 0 < G1) (hG2 : 0 < G2)
    (hne : (arctan (G2 / w) - arctan (G1 / w)) / w ≠ 0)
    (hne1 : arctan (G2 / w) - arctan (G1 / w) ≠ 0) :
    (-w) * deriv (fun w ↦ (arctan (G2 / w) - arctan (G1 / w)) / w) w / ((arctan (G2 / w) - arctan (G1 / w)) / w) = 1 + (w * G2 / (G2 ^ 2 + w ^ 2) - w * G1 / (G1 ^ 2 + w ^ 2)) / (arctan (G2 / w) - arctan (G1 / w)) := by
  have hder : HasDerivAt (fun w ↦ (arctan (G2 / w) - arctan (G1 / w)) / w) _ w :=
    (((hasDerivAt_const _ G2).fun_div (hasDerivAt_id' _) (by positivity)).arctan.fun_sub ((hasDerivAt_const _ G1).fun_div (hasDerivAt_id' _) (by positivity)).arctan).fun_div (hasDerivAt_id' _) (by positivity)
  rw [hder.deriv]
  field_simp
  ring

/-- At the geometric mean w = √(G1·G2) of the positive cut-offs, the two terms of the bracket w·G2/(G2² + w²) − w·G1/(G1² + w²) in the local exponent cancel, so that the bracket plus 1 equals 1. -/
theorem local_exponent_bracket_vanishes_at_geometric_mean (G1 G2 : ℝ) (hG1 : 0 < G1) (hG2 : 0 < G2) :
    √(G1 * G2) * G2 / (G2 ^ 2 + (√(G1 * G2)) ^ 2) - √(G1 * G2) * G1 / (G1 ^ 2 + (√(G1 * G2)) ^ 2) + 1 = 1 := by
  field_simp
  rw [Real.sq_sqrt (by positivity)]
  ring

end FluctuatorsWithLogUniformSwitchingRates
